import Mathlib

/-!
# Algebra and calculus steps in the light-by-light contribution to the muon anomaly

In the three-loop light-by-light contribution to the muon anomaly (g−2)/2, a lepton loop couples to a weak uniform magnetic field and, by three photons, to the muon, treated as a static source. Vertices 1 and 2 are Coulomb, vertex 3 is hyperfine; their momenta satisfy k₁+k₂+k₃ = 0.

Here z1, z2, z3 are the squared momenta, c1 = k₂·k₃, c2 = k₃·k₁, c3 = k₁·k₂, and N2 = |k₁×k₂|². The proper-time fractions x1, x2, x3 of the loop arcs opposite the vertices sum to 1; Pp = x1·x2·x3, ss = x1+x2, and b1 = x2·x3, with b2, b3 cyclically. Momentum integrals carry the Gaussian weight exp(−b1·z1−b2·z2−b3·z3) and the factor 1/(z1·z2·z3). The variables q1, q2, q3 are b1, b2, b3 treated as independent, and Uq = q1·q2+q2·q3+q3·q1. The fine-structure constant is al, with e² = 4π·al in natural Heaviside–Lorentz units.
-/

open Real

namespace AlgebraAndCalculusStepsInThe

/-- For three photon momenta that sum to zero, the scalar products of k₃ with the other two add up to −|k₃|²: c1 + c2 = −z3. -/
theorem dot_products_sum_eq_neg_momentum_sq (z1 z2 z3 c1 c2 : ℝ) (hz1 : 0 < z1) (hz2 : 0 < z2) (hz3 : 0 < z3)
    (ec1 : c1 = (z1 - z2 - z3) / 2) (ec2 : c2 = (z2 - z1 - z3) / 2) :
    c1 + c2 = -z3 := by
  subst ec2 ec1
  ring

/-- The product of the scalar products k₁·k₂ and k₂·k₃ equals |k₁×k₂|² + |k₂|²(k₃·k₁). -/
theorem dot_product_mul_eq_cross_sq_add (z1 z2 z3 c3 N2 c1 c2 : ℝ) (hz1 : 0 < z1) (hz2 : 0 < z2) (hz3 : 0 < z3)
    (ec3 : c3 = (z3 - z1 - z2) / 2) (eN2 : N2 = z1 * z2 - c3 ^ 2)
    (ec1 : c1 = (z1 - z2 - z3) / 2) (ec2 : c2 = (z2 - z1 - z3) / 2) :
    c3 * c1 = N2 + z2 * c2 := by
  subst ec2 ec1 eN2 ec3
  ring

/-- The squared cross product N2 of the photon momenta equals −(c1·z1 + c2·z2 + c3·z3)/2, a form symmetric in the three vertices. -/
theorem cross_sq_eq_symmetric_sum (z1 z2 z3 c3 N2 c1 c2 : ℝ) (hz1 : 0 < z1) (hz2 : 0 < z2) (hz3 : 0 < z3)
    (ec3 : c3 = (z3 - z1 - z2) / 2) (eN2 : N2 = z1 * z2 - c3 ^ 2)
    (ec1 : c1 = (z1 - z2 - z3) / 2) (ec2 : c2 = (z2 - z1 - z3) / 2) :
    (-(c1 * z1 + c2 * z2 + c3 * z3)) / 2 = N2 := by
  subst ec2 ec1 eN2 ec3
  ring

/-- The coupling e⁶ = (4π·al)³, times 2 from the spin trace, 1/(16π²) from the proper-time formula and 1/3 from the rotational average, and divided by the normalization 64π³ of the momentum integral, equals al³/(24π²). -/
theorem anomaly_prefactor_eq_alpha_cubed_div_24_pi_sq (al : ℝ) (hal : 0 < al) :
    (4 * π * al) ^ 3 * 2 / (16 * π ^ 2) / 3 / (64 * π ^ 3) = al ^ 3 / (24 * π ^ 2) := by
  field_simp
  ring

/-- Minus the derivative of 4·arctan(q3/√Uq)/q3 with respect to q2, at fixed q1 and q3, equals 2/((q2 + q3)·√Uq). These two expressions are the closed forms of the momentum integrals with numerators z3 and z2·z3, respectively. -/
theorem neg_deriv_arctan_momentum_integral_form (q1 q2 q3 Uq : ℝ) (hq1 : 0 < q1) (hq2 : 0 < q2) (hq3 : 0 < q3)
    (eUq : Uq = q1 * q2 + q2 * q3 + q3 * q1) :
    -deriv (fun q2 ↦ 4 * arctan (q3 / √(q1 * q2 + q2 * q3 + q3 * q1)) / q3) q2 = 2 / ((q2 + q3) * √Uq) := by
  subst eUq
  have hder : HasDerivAt (fun q2 ↦ 4 * arctan (q3 / √(q1 * q2 + q2 * q3 + q3 * q1)) / q3) _ q2 :=
    (((hasDerivAt_const _ q3).fun_div (((((hasDerivAt_id' _).const_mul q1).fun_add ((hasDerivAt_id' _).mul_const q3)).add_const (q3 * q1)).sqrt (by positivity)) (by positivity)).arctan.const_mul 4).div_const q3
  rw [hder.deriv]
  field_simp
  rw [Real.sq_sqrt (by positivity)]
  ring

/-- Written in terms of the squared momenta, |k₁×k₂|² has derivative −c3 with respect to z3 at fixed z1 and z2. -/
theorem deriv_cross_sq_eq_neg_dot_product (z1 z2 z3 c3 : ℝ) (hz1 : 0 < z1) (hz2 : 0 < z2) (hz3 : 0 < z3)
    (ec3 : c3 = (z3 - z1 - z2) / 2) :
    deriv (fun z3 ↦ z1 * z2 - ((z3 - z1 - z2) / 2) ^ 2) z3 = -c3 := by
  subst ec3
  have hder : HasDerivAt (fun z3 ↦ z1 * z2 - ((z3 - z1 - z2) / 2) ^ 2) _ z3 :=
    (((((hasDerivAt_id' _).sub_const z1).sub_const z2).div_const 2).fun_pow 2).const_sub (z1 * z2)
  rw [hder.deriv]
  ring

/-- For arc fractions that sum to 1, the combination b1·b2 + b2·b3 + b3·b1 of the Gaussian coefficients equals the product Pp of the three fractions. -/
theorem gaussian_pair_sum_eq_arc_product (x1 x2 x3 Pp b1 b2 b3 : ℝ) (hx1 : 0 < x1) (hx2 : 0 < x2) (ex3 : x3 = 1 - x1 - x2)
    (ePp : Pp = x1 * x2 * x3) (eb1 : b1 = x2 * x3) (eb2 : b2 = x1 * x3) (eb3 : b3 = x1 * x2) :
    b1 * b2 + b2 * b3 + b3 * b1 = Pp := by
  subst eb3 eb2 eb1 ePp ex3
  ring

/-- The coefficients −2(2·x3·ss + 4·b3 + 1 − 2·x3), 12(b3 + x3·ss) − 4·x3·b3 − 2 and −4·x3·ss, which multiply a common function in the integral over the arc fractions, add up to −4·ss·(ss − b3). -/
theorem integrand_coefficients_sum (x1 x2 b3 ss x3 : ℝ) (hx1 : 0 < x1) (hx2 : 0 < x2) (eb3 : b3 = x1 * x2)
    (ess : ss = x1 + x2) (ex3 : x3 = 1 - x1 - x2) :
    (-2) * (2 * x3 * ss + 4 * b3 + 1 - 2 * x3) + 12 * (b3 + x3 * ss) - 4 * x3 * b3 - 2 - 4 * x3 * ss = (-4) * ss * (ss - b3) := by
  subst ex3 ess eb3
  ring

/-- For a heavy loop, the soft-photon term −(8·c3 + 14·N2/z3)/45 times the proper-time factor 1/(8π²) equals −(8·c3 + 14·N2/z3)/(360π²), with the Euler–Heisenberg denominator 360π². The inverse fourth power of the loop mass is left out on both sides. -/
theorem heavy_loop_term_eq_euler_heisenberg_form (z1 z2 z3 c3 N2 : ℝ) (hz1 : 0 < z1) (hz2 : 0 < z2) (hz3 : 0 < z3)
    (ec3 : c3 = (z3 - z1 - z2) / 2) (eN2 : N2 = z1 * z2 - c3 ^ 2) :
    (-(8 * c3 + 14 * N2 / z3)) / 45 / (8 * π ^ 2) = (-((-4) * (-c3) * 2 + 14 * N2 / z3)) / (360 * π ^ 2) := by
  subst eN2 ec3
  ring

end AlgebraAndCalculusStepsInThe
